import Mathlib

/-!
# Optimising the Hylleraas upper bound and the residual lower bound on the second-order energy

In the Hamiltonian H₀+λV, H₀ has a nondegenerate ground state ψ₀ with energy E₀. Put A = H₀−E₀ and s = (V−⟨ψ₀|V|ψ₀⟩)ψ₀. The trial first-order function is f = cc·s, with cc real, and R = Af+s is its residual in the first-order equation. The moments n0 = ⟨s|s⟩, n1 = ⟨s|A|s⟩ and n2 = ⟨As|As⟩ are finite and positive. Dg > 0 is the gap from E₀ to the lowest excited state that V couples to ψ₀.

The Hylleraas functional Jn = ⟨f|A|f⟩+2Re⟨f|s⟩ bounds the second-order energy from above, and Ln = Jn−⟨R|R⟩/Dg bounds it from below. These bounds and the expressions Jn = n1·cc²+2·n0·cc and ⟨R|R⟩ = n2·cc²+2·n1·cc+n0 are taken as given. The theorems are algebra and calculus steps in optimising each bound over cc.
-/

open Real

namespace OptimisingTheHylleraasUpperBoundAnd

/-- The derivative of the Hylleraas upper bound n1·cc² + 2·n0·cc with respect to the trial coefficient cc vanishes at cc = −n0/n1. -/
theorem hylleraas_bound_stationary (n0 n1 : ℝ) (hn0 : 0 < n0) (hn1 : 0 < n1) :
    deriv (fun cc ↦ n1 * cc ^ 2 + 2 * n0 * cc) ((-n0) / n1) = 0 := by
  have hder : HasDerivAt (fun cc ↦ n1 * cc ^ 2 + 2 * n0 * cc) _ ((-n0) / n1) :=
    (((hasDerivAt_id' _).fun_pow 2).const_mul n1).fun_add ((hasDerivAt_id' _).const_mul (2 * n0))
  rw [hder.deriv]
  grind

/-- At the trial coefficient cc = −n0/n1, the Hylleraas upper bound equals −n0²/n1. -/
theorem hylleraas_bound_value_at_stationary_point (n0 n1 : ℝ) (hn0 : 0 < n0) (hn1 : 0 < n1) :
    n1 * ((-n0) / n1) ^ 2 + 2 * n0 * ((-n0) / n1) = (-n0 ^ 2) / n1 := by
  field_simp
  ring

/-- The lower bound Ln, the Hylleraas value minus the squared norm of the residual divided by the gap Dg, equals −(w·cc² + 2·u·cc + n0)/Dg, where u = n1 − Dg·n0 and w = n2 − Dg·n1. -/
theorem lower_bound_as_quadratic_in_trial_coefficient (cc Dg n0 n1 n2 Jn Ln : ℝ) (hDg : 0 < Dg) (hn0 : 0 < n0) (hn1 : 0 < n1) (hn2 : 0 < n2)
    (eJn : Jn = n1 * cc ^ 2 + 2 * n0 * cc)
    (eLn : Ln = Jn - (n2 * cc ^ 2 + 2 * n1 * cc + n0) / Dg) :
    Ln = (-((n2 - Dg * n1) * cc ^ 2 + 2 * (n1 - Dg * n0) * cc + n0)) / Dg := by
  subst eLn eJn
  field_simp
  ring

/-- If n2 − Dg·n1 ≠ 0, the derivative of the lower bound with respect to the trial coefficient cc vanishes at cc = −(n1 − Dg·n0)/(n2 − Dg·n1). -/
theorem lower_bound_stationary (Dg n0 n1 n2 : ℝ) (hDg : 0 < Dg) (hn0 : 0 < n0) (hn1 : 0 < n1) (hn2 : 0 < n2)
    (hne : n2 - Dg * n1 ≠ 0) :
    deriv (fun cc ↦ n1 * cc ^ 2 + 2 * n0 * cc - (n2 * cc ^ 2 + 2 * n1 * cc + n0) / Dg) ((-(n1 - Dg * n0)) / (n2 - Dg * n1)) = 0 := by
  have hder : HasDerivAt (fun cc ↦ n1 * cc ^ 2 + 2 * n0 * cc - (n2 * cc ^ 2 + 2 * n1 * cc + n0) / Dg) _ ((-(n1 - Dg * n0)) / (n2 - Dg * n1)) :=
    ((((hasDerivAt_id' _).fun_pow 2).const_mul n1).fun_add ((hasDerivAt_id' _).const_mul (2 * n0))).fun_sub ((((((hasDerivAt_id' _).fun_pow 2).const_mul n2).fun_add ((hasDerivAt_id' _).const_mul (2 * n1))).add_const n0).div_const Dg)
  rw [hder.deriv]
  grind

end OptimisingTheHylleraasUpperBoundAnd
